import Mathlib

/-!
# Photon absorption at the bottom of an EUV resist film

Extreme-ultraviolet light falls perpendicularly on a resist film that does not scatter and whose surfaces do not reflect. The absorption coefficient a > 0 is the same at every depth and constant during the exposure. It is defined with base e: a thin layer of thickness dz absorbs the fraction a dz of the photons that enter it. The depth z > 0 is measured from the top of the film, and L > 0 is the film thickness.

The fraction of the incident photons that reaches depth z is exp(−a z). The quantity a exp(−a L) is the number of photons absorbed per volume at the bottom of the film, divided by the number of incident photons per area. It is called the relative bottom density below.
-/

open Real

namespace PhotonAbsorptionAtTheBottomOf

/-- The derivative of the transmitted fraction exp(−a z) with respect to the depth z is −a times that fraction. -/
theorem deriv_transmitted_fraction_wrt_depth (a z : ℝ) (ha : 0 < a) (hz : 0 < z) :
    deriv (fun z ↦ exp ((-a) * z)) z = (-a) * exp ((-a) * z) := by
  have hder : HasDerivAt (fun z ↦ exp ((-a) * z)) _ z :=
    ((hasDerivAt_id' _).const_mul (-a)).exp
  rw [hder.deriv]
  ring

/-- At fixed film thickness L, the derivative of the relative bottom density with respect to the absorption coefficient a is (1 − a L) exp(−a L). -/
theorem deriv_bottom_density_wrt_absorption_coefficient (a L : ℝ) (ha : 0 < a) (hL : 0 < L) :
    deriv (fun a ↦ a * exp ((-a) * L)) a = (1 - a * L) * exp ((-a) * L) := by
  have hder : HasDerivAt (fun a ↦ a * exp ((-a) * L)) _ a :=
    (hasDerivAt_id' _).fun_mul ((hasDerivAt_id' _).fun_neg.mul_const L).exp
  rw [hder.deriv]
  ring

/-- At fixed absorption coefficient a, the derivative of the relative bottom density with respect to the film thickness L is −a² exp(−a L). -/
theorem deriv_bottom_density_wrt_thickness (a L : ℝ) (ha : 0 < a) (hL : 0 < L) :
    deriv (fun L ↦ a * exp ((-a) * L)) L = (-a ^ 2) * exp ((-a) * L) := by
  have hder : HasDerivAt (fun L ↦ a * exp ((-a) * L)) _ L :=
    ((hasDerivAt_id' _).const_mul (-a)).exp.const_mul a
  rw [hder.deriv]
  ring

end PhotonAbsorptionAtTheBottomOf
